import Mathlib

/-!
# Spin asymmetry in the elastic scattering of an electron from a one-electron target

An electron scatters elastically from a neutral target with one bound electron in a spatially non-degenerate ground state. The Hamiltonian contains no spin operators and is symmetric under exchange of the two electrons, so total spin is conserved. Sx is the singlet cross section and Tx the triplet cross section, either both differential at one angle or both integrated over all angles. Both are assumed positive. Summed over final spins, the cross section is σ↑↑ = Tx for parallel initial spins and σ↑↓ = (Sx + Tx)/2 for antiparallel initial spins, since the antiparallel state is half singlet and half triplet. These two expressions are taken as premises. The spin asymmetry is defined as A = (σ↑↓ − σ↑↑)/(σ↑↓ + σ↑↑). The theorems are algebraic identities for A.
-/

open Real

namespace SpinAsymmetryInTheElasticScattering

/-- The spin asymmetry formed from the antiparallel cross section (Sx + Tx)/2 and the parallel cross section Tx equals (Sx − Tx)/(Sx + 3Tx). -/
theorem spin_asymmetry_from_singlet_and_triplet_cross_sections (Sx Tx : ℝ) (hSx : 0 < Sx) (hTx : 0 < Tx) :
    ((Sx + Tx) / 2 - Tx) / ((Sx + Tx) / 2 + Tx) = (Sx - Tx) / (Sx + 3 * Tx) := by
  field_simp
  ring

/-- The spin asymmetry (Sx − Tx)/(Sx + 3Tx) exceeds −1/3 by 4Sx/[3(Sx + 3Tx)]. -/
theorem spin_asymmetry_excess_over_minus_one_third (Sx Tx : ℝ) (hSx : 0 < Sx) (hTx : 0 < Tx) :
    (Sx - Tx) / (Sx + 3 * Tx) + 1 / 3 = 4 * Sx / (3 * (Sx + 3 * Tx)) := by
  field_simp
  ring

/-- The spin asymmetry (Sx − Tx)/(Sx + 3Tx) falls short of 1 by 4Tx/(Sx + 3Tx). -/
theorem spin_asymmetry_shortfall_from_one (Sx Tx : ℝ) (hSx : 0 < Sx) (hTx : 0 < Tx) :
    1 - (Sx - Tx) / (Sx + 3 * Tx) = 4 * Tx / (Sx + 3 * Tx) := by
  field_simp
  ring

end SpinAsymmetryInTheElasticScattering
